import Mathlib

/-!
# Channel charge and gate–drain capacitance of a long-channel FinFET below saturation

A long n-channel FinFET with total oxide capacitance C_ox is modelled with a gradual channel, linear charge control, drift at constant mobility and quasi-static operation. The gate charge Q_G is equal and opposite to the channel's electron charge. In the theorems, a is the gate overdrive V_GS − V_T, where V_GS is the gate–source voltage and V_T the constant threshold voltage. The symbol b is the overdrive at the drain end, equal to a − V_DS below saturation, where V_DS is the drain–source voltage. The steady channel charge has magnitude Q_ch = Q_G, with Q_ch/C_ox = (2/3)(a² + ab + b²)/(a + b); the theorems take this expression as given. The gate–drain capacitance is C_gd = −∂Q_G/∂V_D, with V_D the drain voltage and the gate and source voltages fixed. Below saturation ∂b/∂V_D = −1, so C_gd = ∂Q_ch/∂b at fixed a.
-/

open Real

namespace ChannelChargeAndGateDrainCapacitance

/-- At zero drain–source voltage, where b = a > 0, the expression for Q_ch/C_ox reduces to the gate overdrive a, the value for a uniform channel. -/
theorem channel_charge_at_zero_drain_bias (a : ℝ) (ha : 0 < a) :
    2 / 3 * (a ^ 2 + a * a + a ^ 2) / (a + a) = a := by
  field_simp
  ring

/-- For positive a and b, the derivative of Q_ch/C_ox with respect to the drain-end overdrive b, at fixed a, is (2/3)b(2a + b)/(a + b)². In the model this is C_gd/C_ox below saturation. -/
theorem channel_charge_derivative_wrt_drain_end_overdrive (a b : ℝ) (ha : 0 < a) (hb : 0 < b) :
    deriv (fun b ↦ 2 / 3 * (a ^ 2 + a * b + b ^ 2) / (a + b)) b = 2 / 3 * b * (2 * a + b) / (a + b) ^ 2 := by
  have hder : HasDerivAt (fun b ↦ 2 / 3 * (a ^ 2 + a * b + b ^ 2) / (a + b)) _ b :=
    (((((hasDerivAt_id' _).const_mul a).const_add (a ^ 2)).fun_add ((hasDerivAt_id' _).fun_pow 2)).const_mul (2 / 3)).fun_div ((hasDerivAt_id' _).const_add a) (by positivity)
  rw [hder.deriv]
  ring

end ChannelChargeAndGateDrainCapacitance
